import Mathlib

/-!
# Charge sharing through an NMOS transistor in a dynamic gate

A floating output capacitance C_L, precharged to the supply V_DD, shares charge with an initially empty internal capacitance ca through an NMOS transistor whose gate is at V_DD. The premises are constant capacitances, no leakage, and a square-law current with gain factor bb and constant threshold vt.

vs = V_DD−vt is the internal node's cut-off level, so the supply is vs+vt. rr = ca/C_L, with boundary ratio vt/vs. vo and va are the output and internal voltages; charge conservation gives vo = vs+vt−rr·va. The equal-voltage level is V_e = (vs+vt)/(1+rr). dl = vs−V_e is the overdrive remaining after equalisation, ww = vo−va is the drain–source voltage, and κ abbreviates (1−rr)/(1+rr). tt is the time since the stage considered (saturation or triode) began. v0 is the internal node's starting voltage when it is precharged. All theorem variables are positive.
-/

open Real

namespace ChargeSharingThroughAnNmosTransistor

/-- The triode current, with overdrive vs − va and drain–source voltage vo − va, equals (bb/2)·[(vs − va)² − (vs − vo)²]. -/
theorem triode_current_as_difference_of_squares (vs va vo bb : ℝ) (hvs : 0 < vs) (hva : 0 < va) (hvo : 0 < vo) (hbb : 0 < bb) :
    bb * ((vs - va) * (vo - va) - (vo - va) ^ 2 / 2) = bb / 2 * ((vs - va) ^ 2 - (vs - vo) ^ 2) := by
  ring

/-- With the output voltage given by charge conservation, the drain–source voltage equals (1 + rr)·(V_e − va). -/
theorem drain_source_voltage_from_equal_voltage_level (vs vt va rr : ℝ) (hvs : 0 < vs) (hvt : 0 < vt) (hva : 0 < va) (hrr : 0 < rr) :
    vs + vt - rr * va - va = (1 + rr) * ((vs + vt) / (1 + rr) - va) := by
  field_simp
  ring

/-- The equal-voltage level minus the cut-off level equals vs/(1 + rr) times the difference between the boundary ratio vt/vs and the capacitance ratio rr. -/
theorem equal_voltage_level_minus_cutoff_level (vs vt rr : ℝ) (hvs : 0 < vs) (hvt : 0 < vt) (hrr : 0 < rr) :
    (vs + vt) / (1 + rr) - vs = vs * (vt / vs - rr) / (1 + rr) := by
  field_simp
  ring

/-- With the internal node at the equal-voltage level, the overdrive vs − V_e equals (rr·vs − vt)/(1 + rr). -/
theorem overdrive_at_equal_voltage_level (vs vt rr : ℝ) (hvs : 0 < vs) (hvt : 0 < vt) (hrr : 0 < rr) :
    vs - (vs + vt) / (1 + rr) = (rr * vs - vt) / (1 + rr) := by
  field_simp
  ring

/-- At the boundary ratio rr = vt/vs, the equal-voltage formula V_DD·rr/(1 + rr) for the output drop gives exactly the threshold vt. -/
theorem equal_voltage_drop_at_boundary_is_threshold (vs vt : ℝ) (hvs : 0 < vs) (hvt : 0 < vt) :
    (vs + vt) * (vt / vs) / (1 + vt / vs) = vt := by
  field_simp

/-- The equal-voltage formula V_DD·rr/(1 + rr) for the drop, divided by the cut-off formula rr·vs, equals (1 + vt/vs)/(1 + rr). -/
theorem ratio_of_equal_voltage_drop_to_cutoff_drop (vs vt rr : ℝ) (hvs : 0 < vs) (hvt : 0 < vt) (hrr : 0 < rr) :
    (vs + vt) * rr / (1 + rr) / (rr * vs) = (1 + vt / vs) / (1 + rr) := by
  field_simp

/-- For tt > 0, the internal voltage va = vs·tt/(tt + τ), with τ = 2·ca/(bb·vs), satisfies the charging equation in saturation, ca·d(va)/d(tt) = (bb/2)·(vs − va)². -/
theorem saturation_waveform_satisfies_charging_equation (vs tt bb ca : ℝ) (hvs : 0 < vs) (htt : 0 < tt) (hbb : 0 < bb) (hca : 0 < ca) :
    ca * deriv (fun tt ↦ vs * tt / (tt + 2 * ca / (bb * vs))) tt = bb / 2 * (vs - vs * tt / (tt + 2 * ca / (bb * vs))) ^ 2 := by
  have hder : HasDerivAt (fun tt ↦ vs * tt / (tt + 2 * ca / (bb * vs))) _ tt :=
    ((hasDerivAt_id' _).const_mul vs).fun_div ((hasDerivAt_id' _).add_const (2 * ca / (bb * vs))) (by positivity)
  rw [hder.deriv]
  field_simp
  ring

/-- With vs − va written as dl + ww/(1 + rr) and vs − vo as dl − rr·ww/(1 + rr), the difference-of-squares triode current equals bb·ww·(dl + κ·ww/2). -/
theorem triode_current_in_terms_of_drain_source_voltage (rr bb dl ww : ℝ) (hrr : 0 < rr) (hbb : 0 < bb) (hdl : 0 < dl) (hww : 0 < ww) :
    bb / 2 * ((dl + ww / (1 + rr)) ^ 2 - (dl - rr * ww / (1 + rr)) ^ 2) = bb * ww * (dl + (1 - rr) / (1 + rr) * ww / 2) := by
  field_simp
  ring

/-- For tt > 0 and a nonzero denominator, the drain–source voltage ww = 2·dl/(exp(tt/τ₂) − κ), with τ₂ = ca/((1 + rr)·bb·dl), satisfies d(ww)/d(tt) = −(1 + rr)·I/ca. Here I = bb·ww·(dl + κ·ww/2) is the triode current. -/
theorem triode_waveform_satisfies_decay_equation (rr tt bb ca dl : ℝ) (hrr : 0 < rr) (htt : 0 < tt) (hbb : 0 < bb) (hca : 0 < ca)
    (hdl : 0 < dl) (hne : exp (bb * dl * (1 + rr) * tt / ca) - (1 - rr) / (1 + rr) ≠ 0) :
    deriv (fun tt ↦ 2 * dl / (exp (bb * dl * (1 + rr) * tt / ca) - (1 - rr) / (1 + rr))) tt = (-(1 + rr)) / ca * bb * (2 * dl / (exp (bb * dl * (1 + rr) * tt / ca) - (1 - rr) / (1 + rr))) * (dl + (1 - rr) / (1 + rr) * (2 * dl / (exp (bb * dl * (1 + rr) * tt / ca) - (1 - rr) / (1 + rr))) / 2) := by
  have hder : HasDerivAt (fun tt ↦ 2 * dl / (exp (bb * dl * (1 + rr) * tt / ca) - (1 - rr) / (1 + rr))) _ tt :=
    (hasDerivAt_const _ (2 * dl)).fun_div ((((hasDerivAt_id' _).const_mul (bb * dl * (1 + rr))).div_const ca).exp.sub_const ((1 - rr) / (1 + rr))) hne
  rw [hder.deriv]
  grind

/-- The drain–source voltage at the start of the triode stage, vs − vt/rr, equals (1 + rr)/rr times the remaining overdrive vs − V_e. -/
theorem drain_source_voltage_at_triode_onset (vs vt rr : ℝ) (hvs : 0 < vs) (hvt : 0 < vt) (hrr : 0 < rr) :
    (1 + rr) * (vs - (vs + vt) / (1 + rr)) / rr = vs - vt / rr := by
  field_simp
  ring

/-- At the starting value ww = (1 + rr)·dl/rr of the triode stage, the quantity 1/ww + κ/(2·dl) equals 1/(2·dl). -/
theorem shifted_reciprocal_voltage_at_triode_onset (rr dl : ℝ) (hrr : 0 < rr) (hdl : 0 < dl) :
    rr / ((1 + rr) * dl) + (1 - rr) / (2 * (1 + rr) * dl) = 1 / (2 * dl) := by
  field_simp
  ring

/-- If the internal node goes from v0 to the corresponding equal-voltage level (V_DD + rr·v0)/(1 + rr), the output drop, which is rr times this change, equals rr·(V_DD − v0)/(1 + rr). -/
theorem equal_voltage_drop_with_precharged_internal_node (vs vt rr v0 : ℝ) (hvs : 0 < vs) (hvt : 0 < vt) (hrr : 0 < rr) (hv0 : 0 < v0) :
    rr * ((vs + vt + rr * v0) / (1 + rr) - v0) = rr * (vs + vt - v0) / (1 + rr) := by
  field_simp
  ring

end ChargeSharingThroughAnNmosTransistor
